import Mathlib

/-!
# Slow coagulation of spheres: mobility factor and DLVO barrier in the Fuchs stability ratio

Identical Brownian spheres of radius ar, with surface gap hh and u = hh/ar, coagulate slowly in a solvent of viscosity vis. For a dilute dispersion, stationary diffusion gives the stability ratio W = ∫₀^∞ pw·exp(βU) du, with β = 1/(k_B·T), pair potential U and weight pw. The mobility factor (Gu at reduced gap u) is the relative speed v under opposite forces F, divided by F/(3π·vis·ar). Lubrication theory gives F = 3π·vis·ar²·v/(2hh).

The near-contact DLVO potential is βU = B·exp(−x) − Cs/x, with x = κ·hh, inverse Debye length κ, repulsion amplitude B, Cs = bAs·ka/12, ka = κ·ar, and bAs the Hamaker constant times β. For a high, narrow barrier of height Uₘ at x < 2, close to the surface, Laplace's method with the lubrication mobility gives W_L = ¼√(2πx/(Cs·(2−x)))·exp(βUₘ). A rough estimate without hydrodynamic interaction is W₀ = exp(βUₘ)/(2ka).
-/

open Real

namespace SlowCoagulationOfSpheresMobilityFactor

/-- With the lubrication force F = 3π·vis·ar²·v/(2hh), the mobility factor 3π·vis·ar·v/F equals 2hh/ar, twice the gap divided by the radius. -/
theorem mobility_factor_from_lubrication_force (ar hh v vis : ℝ) (har : 0 < ar) (hhh : 0 < hh) (hv : 0 < v) (hvis : 0 < vis) :
    v * 3 * π * vis * ar / (3 * π * vis * ar ^ 2 * v / (2 * hh)) = 2 * hh / ar := by
  field_simp

/-- For the adopted interpolation Gu = 2u(3u+2)/((6u+1)(u+2)) of the mobility factor and u > 0, the weight 2/((2+u)²·Gu) in the stability ratio integral equals pw = (6u+1)/(u(3u+2)(u+2)). -/
theorem stability_ratio_weight_for_interpolated_mobility (u Gu pw : ℝ) (hu : 0 < u) (eGu : Gu = 2 * u * (3 * u + 2) / ((6 * u + 1) * (u + 2)))
    (epw : pw = (6 * u + 1) / (u * (3 * u + 2) * (u + 2))) :
    2 / ((2 + u) ^ 2 * Gu) = pw := by
  subst epw eGu
  field_simp
  ring

/-- Substituting B = Cs·exp(x)/x², the condition for a stationary point at x, into the near-contact potential βU = B·exp(−x) − Cs/x gives Cs·(1−x)/x². -/
theorem near_contact_potential_at_stationary_point (x Cs : ℝ) (hx : 0 < x) (hCs : 0 < Cs) :
    Cs * exp x / x ^ 2 * exp (-x) - Cs / x = Cs * (1 - x) / x ^ 2 := by
  simp only [Real.exp_add, Real.exp_sub, Real.exp_neg]
  field_simp

/-- With Cs = bAs·ka/12, the expression (2ka/4)²·2πx/(Cs·(2−x)) for the squared ratio (W_L/W₀)² at the barrier position x simplifies to 6π·ka·x/(bAs·(2−x)). -/
theorem squared_ratio_of_laplace_to_rough_estimate (x ka bAs : ℝ) (hx : 0 < x) (hka : 0 < ka) (hbAs : 0 < bAs)
    (hne : bAs * ka / 12 * (2 - x) ≠ 0) (hne1 : bAs * (2 - x) ≠ 0) :
    (2 * ka / 4) ^ 2 * 2 * π * x / (bAs * ka / 12 * (2 - x)) = 6 * π * ka * x / (bAs * (2 - x)) := by
  field_simp
  ring

end SlowCoagulationOfSpheresMobilityFactor
